import Mathlib

/-!
# Strictly correlated electrons at low density: kinetic energy, force balance and transverse frequency

In atomic units, F is the minimum of ⟨T+λV_ee⟩ at fixed electron density; lam is the coupling λ. Assuming zero-point oscillations about strictly correlated positions, F ≈ λA+2√λ·B at large λ (low density), where A is the strictly correlated repulsion energy and B the zero-point coefficient W′∞. The kinetic energy is F−λ·dF/dλ.

For two electrons in a spherical density, an electron at radius r (called r1) has its partner opposite at radius f(r). A one-body potential v balances their repulsion when dv/dr = 1/(r+f)². The squared transverse frequency, divided by λ, is ν⊥² = (f/r+r/f)/(r+f)³.

For the thin-shell model density of two electrons in a weak trap ω²r²/2, aa is the shell radius, half the equilibrium separation (2/ω²)^(1/3), and xx is the radial displacement r−aa. Then f = aa−xx and ν⊥²/ω² = (f/r+r/f)/2.
-/

open Real

namespace StrictlyCorrelatedElectronsAtLowDensity

/-- For the two-term form F = λA + 2√λ·B with positive λ, A and B, the kinetic energy F − λ·dF/dλ equals √λ·B. -/
theorem kinetic_energy_of_two_term_strong_coupling_form (lam A B : ℝ) (hlam : 0 < lam) (hA : 0 < A) (hB : 0 < B) :
    lam * A + 2 * √lam * B - lam * deriv (fun lam ↦ lam * A + 2 * √lam * B) lam = √lam * B := by
  have hder : HasDerivAt (fun lam ↦ lam * A + 2 * √lam * B) _ lam :=
    ((hasDerivAt_id' _).mul_const A).fun_add ((((hasDerivAt_id' _).sqrt (by positivity)).const_mul 2).mul_const B)
  rw [hder.deriv]
  grind

/-- For r > 0, the potential v(r) = (arctan r − r/(1 + r²))/2 has derivative 1/(r + 1/r)². This is the force-balance condition for the particular choice of partner radius f(r) = 1/r. -/
theorem potential_balances_repulsion_for_reciprocal_partner_radius (r1 : ℝ) (hr1 : 0 < r1) :
    deriv (fun r1 ↦ (arctan r1 - r1 / (1 + r1 ^ 2)) / 2) r1 = 1 / (r1 + 1 / r1) ^ 2 := by
  have hder : HasDerivAt (fun r1 ↦ (arctan r1 - r1 / (1 + r1 ^ 2)) / 2) _ r1 :=
    ((hasDerivAt_id' _).arctan.fun_sub ((hasDerivAt_id' _).fun_div (((hasDerivAt_id' _).fun_pow 2).const_add 1) (by positivity))).div_const 2
  rw [hder.deriv]
  field_simp
  ring

/-- For electron radii r = aa + xx and f = aa − xx, with aa and xx positive and unequal, the expression (f/r + r/f)/2 for ν⊥²/ω² equals (aa² + xx²)/(aa² − xx²). -/
theorem thin_shell_transverse_frequency_ratio (aa xx : ℝ) (haa : 0 < aa) (hxx : 0 < xx) (hne : aa - xx ≠ 0)
    (hne1 : aa ^ 2 - xx ^ 2 ≠ 0) :
    ((aa - xx) / (aa + xx) + (aa + xx) / (aa - xx)) / 2 = (aa ^ 2 + xx ^ 2) / (aa ^ 2 - xx ^ 2) := by
  field_simp
  ring

end StrictlyCorrelatedElectronsAtLowDensity
